import Mathlib

/-!
# Dielectric screening and the band gap of a hybrid functional with exchange fraction 1/ε∞

An isotropic oxide with clamped nuclei has electronic dielectric constant ep (ε∞). A localised probe orbital with occupation nn polarises it linearly. For one Fourier component q, taken real, p1 is the probe's electron density at full occupation, y the induced electron density, and v1 = e²/(ε₀q²). The electrostatic plus polarisation energy is taken as v1·(nn·p1 + y)²/2 + v1·y²/(2(ep − 1)).

For two fixed orbitals of equal spin, n1 and n2 are the occupations, k11 and k22 the self-exchange integrals, and k12 the mutual exchange integral.

With Fock exchange fraction 1/ep and fixed orbitals, the band gap is taken as e1 + d1/ep. Here e1 is the semilocal gap, and d1 is the gap with full Fock exchange in the same orbitals minus e1. All quantities except y are assumed positive.
-/

open Real

namespace DielectricScreeningAndTheBandGap

/-- For ep ≠ 1, the derivative of the electrostatic plus polarisation energy with respect to the induced density y vanishes at y = −(1 − 1/ep)·nn·p1. -/
theorem electrostatic_plus_polarisation_energy_stationary_at_screening_density (ep v1 p1 nn : ℝ) (hep : 0 < ep) (hv1 : 0 < v1) (hp1 : 0 < p1) (hnn : 0 < nn)
    (hne : 2 * (ep - 1) ≠ 0) :
    deriv (fun y ↦ v1 * (nn * p1 + y) ^ 2 / 2 + v1 * y ^ 2 / (2 * (ep - 1))) ((-(1 - 1 / ep)) * nn * p1) = 0 := by
  have hder : HasDerivAt (fun y ↦ v1 * (nn * p1 + y) ^ 2 / 2 + v1 * y ^ 2 / (2 * (ep - 1))) _ ((-(1 - 1 / ep)) * nn * p1) :=
    (((((hasDerivAt_id' _).const_add (nn * p1)).fun_pow 2).const_mul v1).div_const 2).fun_add ((((hasDerivAt_id' _).fun_pow 2).const_mul v1).div_const (2 * (ep - 1)))
  rw [hder.deriv]
  grind

/-- For ep ≠ 1, the electrostatic plus polarisation energy at the induced density y = −(1 − 1/ep)·nn·p1 equals v1·nn²·p1²/(2·ep), the probe's unscreened Hartree energy in this Fourier component divided by the dielectric constant. -/
theorem energy_at_screening_density_eq_bare_energy_div_dielectric_constant (ep v1 p1 nn : ℝ) (hep : 0 < ep) (hv1 : 0 < v1) (hp1 : 0 < p1) (hnn : 0 < nn)
    (hne : 2 * (ep - 1) ≠ 0) :
    v1 * (nn * p1 + (-(1 - 1 / ep)) * nn * p1) ^ 2 / 2 + v1 * ((-(1 - 1 / ep)) * nn * p1) ^ 2 / (2 * (ep - 1)) = v1 * nn ^ 2 * p1 ^ 2 / (2 * ep) := by
  field_simp
  ring

/-- The Fock exchange energy of two fixed orbitals, −(n1²·k11 + 2·n1·n2·k12 + n2²·k22)/2, has derivative −(n1·k11 + n2·k12) with respect to the occupation n1. -/
theorem two_orbital_fock_energy_deriv_occupation (n1 n2 k11 k12 k22 : ℝ) (hn1 : 0 < n1) (hn2 : 0 < n2) (hk11 : 0 < k11) (hk12 : 0 < k12)
    (hk22 : 0 < k22) :
    deriv (fun n1 ↦ (-(n1 ^ 2 * k11 + 2 * n1 * n2 * k12 + n2 ^ 2 * k22)) / 2) n1 = -(n1 * k11 + n2 * k12) := by
  have hder : HasDerivAt (fun n1 ↦ (-(n1 ^ 2 * k11 + 2 * n1 * n2 * k12 + n2 ^ 2 * k22)) / 2) _ n1 :=
    (((((hasDerivAt_id' _).fun_pow 2).mul_const k11).fun_add ((((hasDerivAt_id' _).const_mul 2).mul_const n2).mul_const k12)).add_const (n2 ^ 2 * k22)).fun_neg.div_const 2
  rw [hder.deriv]
  ring

/-- At fixed e1 and d1, the gap e1 + d1/ep has derivative −d1/ep² with respect to the dielectric constant ep. -/
theorem hybrid_gap_deriv_dielectric_constant (ep e1 d1 : ℝ) (hep : 0 < ep) (he1 : 0 < e1) (hd1 : 0 < d1) :
    deriv (fun ep ↦ e1 + d1 / ep) ep = (-d1) / ep ^ 2 := by
  have hder : HasDerivAt (fun ep ↦ e1 + d1 / ep) _ ep :=
    ((hasDerivAt_const _ d1).fun_div (hasDerivAt_id' _) (by positivity)).const_add e1
  rw [hder.deriv]
  ring

end DielectricScreeningAndTheBandGap
